import Mathlib

/-!
# Sensitivity of the remaining pitch-walk variance in spacer feed-forward control

In spacer-defined double patterning, the pitch walk is D = 2(m + t), where m is the wafer-mean mandrel width error and t the spacer thickness error. The mandrel reading r = m + n contains metrology noise n. Feed-forward with gain k gives t = −kr + e, with deposition error e. The errors m, n and e are independent and have mean zero; their variances are called xm, xn and xs respectively in the theorems and are positive.

The variance of D is then 4[(1 − k)²·xm + k²·xn + xs]. It is smallest at the gain k* = xm/(xm + xn), where it equals W* = 4[xs + xm·xn/(xm + xn)]. The theorems take this expression for the remaining pitch-walk variance W* as given and compute its partial derivatives with respect to xm and xn.
-/

open Real

namespace SensitivityOfTheRemainingPitchWalk

/-- At fixed metrology and deposition variances, the derivative of the remaining pitch-walk variance W* with respect to the mandrel variance xm is 4(1 − k*)², where k* = xm/(xm + xn). -/
theorem deriv_remaining_pitch_walk_variance_wrt_mandrel_variance (xm xn xs : ℝ) (hxm : 0 < xm) (hxn : 0 < xn) (hxs : 0 < xs) :
    deriv (fun xm ↦ 4 * (xs + xm * xn / (xm + xn))) xm = 4 * (1 - xm / (xm + xn)) ^ 2 := by
  have hder : HasDerivAt (fun xm ↦ 4 * (xs + xm * xn / (xm + xn))) _ xm :=
    ((((hasDerivAt_id' _).mul_const xn).fun_div ((hasDerivAt_id' _).add_const xn) (by positivity)).const_add xs).const_mul 4
  rw [hder.deriv]
  field_simp
  ring

/-- At fixed mandrel and deposition variances, the derivative of the remaining pitch-walk variance W* with respect to the metrology noise variance xn is 4(k*)², where k* = xm/(xm + xn). -/
theorem deriv_remaining_pitch_walk_variance_wrt_metrology_variance (xm xn xs : ℝ) (hxm : 0 < xm) (hxn : 0 < xn) (hxs : 0 < xs) :
    deriv (fun xn ↦ 4 * (xs + xm * xn / (xm + xn))) xn = 4 * (xm / (xm + xn)) ^ 2 := by
  have hder : HasDerivAt (fun xn ↦ 4 * (xs + xm * xn / (xm + xn))) _ xn :=
    ((((hasDerivAt_id' _).const_mul xm).fun_div ((hasDerivAt_id' _).const_add xm) (by positivity)).const_add xs).const_mul 4
  rw [hder.deriv]
  field_simp
  ring

end SensitivityOfTheRemainingPitchWalk
